import Mathlib

/-!
# Gaussian product density on a plane-wave grid: two algebraic steps

A plane-wave cutoff discards part of the Coulomb self-energy of a density. Here the density is the product of two s-type Gaussians, proportional to exp(−a|r − A|²) and exp(−b|r − B|²), in Hartree atomic units. The exponents a and b are positive. Along one Cartesian axis, t is the coordinate of the point r, and XA and XB are the coordinates of the centres A and B.

When the density is repeated on a lattice with cell volume Om > 0 and a uniform compensating background, the Coulomb energy per cell is (2π/Om) Σ |ρ̃(G)|²/|G|². The sum runs over nonzero reciprocal lattice vectors G, and ρ̃ is the Fourier transform of the isolated density. To compare the discarded terms with an integral, each G is surrounded by a copy of the first Brillouin zone, of volume (2π)³/Om.
-/

open Real

namespace GaussianProductDensityOnAPlane

/-- Along one axis, the sum a(t − XA)² + b(t − XB)² in the exponent of the Gaussian product equals (a + b) times the squared distance from the weighted centre (a·XA + b·XB)/(a + b), plus the term ab(XA − XB)²/(a + b), which does not depend on t. -/
theorem gaussian_product_exponent_complete_square (a b t XA XB : ℝ) (ha : 0 < a) (hb : 0 < b) :
    a * (t - XA) ^ 2 + b * (t - XB) ^ 2 = (a + b) * (t - (a * XA + b * XB) / (a + b)) ^ 2 + a * b / (a + b) * (XA - XB) ^ 2 := by
  field_simp
  ring

/-- The prefactor 2π/Om of the Coulomb energy per cell, divided by the Brillouin zone volume (2π)³/Om, equals 1/(4π²) for every positive cell volume Om. -/
theorem lattice_energy_prefactor_div_brillouin_zone_volume (Om : ℝ) (hOm : 0 < Om) :
    2 * π / Om / ((2 * π) ^ 3 / Om) = 1 / (4 * π ^ 2) := by
  field_simp
  ring

end GaussianProductDensityOnAPlane
